import Mathlib

/-!
# Step flow and terrace nucleation: step current, lifetime coefficient and drift parameter

Adatoms arrive at rate Fs per unit area on terraces of width L and diffuse with diffusivity D. Steps are perfect sinks, nothing desorbs, and dimers are stable. Ns counts sites per unit area, and s is the capture number: at adatom density n, dimers form at rate sDn² per area.

Neglecting step motion and dimer loss, n = Fs·x(L−x)/(2D) at distance x from the ascending step. The number of nuclei per L×L area per monolayer is then Λ = s·Fs·Ns·L⁶/(120D). Steps move at speed v = Fs·L/Ns, giving the drift parameter P = vL/D.

On a lattice, the terrace is M row spacings wide, with hop rate Γ to each adjacent row. The squared adatom lifetime, averaged over walks and summed over starting rows, is 2/Γ² times the z² coefficient of tanh(Mw)/tanh w − 1, where z = 4 sinh²w.
-/

open Real

namespace StepFlowAndTerraceNucleationStep

/-- For the parabolic adatom density, D times the slope at x = 0, which is the current into the ascending step per unit length, equals Fs·L/2. -/
theorem parabolic_profile_current_into_step (L D Fs : ℝ) (hL : 0 < L) (hD : 0 < D) (hFs : 0 < Fs) :
    D * deriv (fun x ↦ Fs * x * (L - x) / (2 * D)) 0 = Fs * L / 2 := by
  have hder : HasDerivAt (fun x ↦ Fs * x * (L - x) / (2 * D)) _ 0 :=
    (((hasDerivAt_id' _).const_mul Fs).fun_mul ((hasDerivAt_id' _).const_sub L)).div_const (2 * D)
  rw [hder.deriv]
  field_simp
  ring

/-- The expression M(M²−1)(1/144 + (6M²+1)/720), which arises as the z² coefficient for the second moment of the adatom lifetime, equals M(M⁴−1)/120. -/
theorem lifetime_second_moment_coefficient_simplifies (M : ℝ) (hM : 0 < M) :
    M * (M ^ 2 - 1) * (1 / 144 + (6 * M ^ 2 + 1) / 720) = M * (M ^ 4 - 1) / 120 := by
  ring

/-- With Λ = s·Fs·Ns·L⁶/(120D), the quantity 120Λ/(s(Ns·L²)²) equals the drift parameter P = Fs·L²/(Ns·D). -/
theorem drift_parameter_in_terms_of_nucleus_count (L D Fs s Ns : ℝ) (hL : 0 < L) (hD : 0 < D) (hFs : 0 < Fs) (hs : 0 < s) (hNs : 0 < Ns) :
    120 * (s * Fs * Ns * L ^ 6 / (120 * D)) / (s * (Ns * L ^ 2) ^ 2) = Fs * L ^ 2 / (Ns * D) := by
  field_simp

end StepFlowAndTerraceNucleationStep
